import Mathlib

/-!
# Exit fraction of dichlorosilane in an LPCVD tube with axial dispersion

Dichlorosilane flows steadily through an isothermal, isobaric furnace load of length L, with constant volume flow Q, velocity u and axial dispersion coefficient Dax. An evenly spread surface of area Aₛ consumes it at kₛc per unit area, where c is its concentration. P is the Péclet number uL/Dax, K is the Damköhler number kₛAₛ/Q, and aa = √(1 + 4K/P).

With x the axial position divided by L and y = c/c_f, where c_f is the feed concentration, the balance is y″/P − y′ − Ky = 0. Solutions with y′(1) = 0 are multiples of

g(x) = (aa − 1) exp[P(1 + aa)(x − 1)/2] + (aa + 1) exp[P(1 − aa)(x − 1)/2].

fs is the exit fraction y(1) under the Danckwerts inlet condition y(0) − y′(0)/P = 1. Its exponential form is taken as a hypothesis.
-/

open Real

namespace ExitFractionOfDichlorosilaneInAn

/-- For positive P and K, the unnormalised concentration profile g takes the value 2·aa at the exit, x = 1. -/
theorem unnormalised_profile_at_exit (P K aa : ℝ) (hP : 0 < P) (hK : 0 < K) (eaa : aa = √(1 + 4 * K / P)) :
    (√(1 + 4 * K / P) - 1) * exp (P * (1 + √(1 + 4 * K / P)) * (1 - 1) / 2) + (√(1 + 4 * K / P) + 1) * exp (P * (1 - √(1 + 4 * K / P)) * (1 - 1) / 2) = 2 * aa := by
  subst eaa
  simp
  ring

/-- For positive P and K, the exit fraction fs = 4·aa·exp(P/2) / [(1 + aa)² exp(q) − (1 − aa)² exp(−q)], with q = aa·P/2 and a nonzero denominator, equals exp(P/2) / [cosh q + (1 + aa²) sinh q / (2·aa)]. -/
theorem exit_fraction_hyperbolic_form (P K aa fs : ℝ) (hP : 0 < P) (hK : 0 < K)
    (hne : (1 + aa) ^ 2 * exp (aa * P / 2) - (1 - aa) ^ 2 * exp ((-aa) * P / 2) ≠ 0)
    (eaa : aa = √(1 + 4 * K / P))
    (efs : fs = 4 * aa * exp (P / 2) / ((1 + aa) ^ 2 * exp (aa * P / 2) - (1 - aa) ^ 2 * exp ((-aa) * P / 2))) :
    fs = exp (P / 2) / (cosh (aa * P / 2) + (1 + aa ^ 2) * sinh (aa * P / 2) / (2 * aa)) := by
  subst efs eaa
  simp only [Real.sinh_eq, Real.cosh_eq, Real.tanh_eq_sinh_div_cosh]
  field_simp
  ring

end ExitFractionOfDichlorosilaneInAn
